import Mathlib

/-!
# Indium diffusion and growth rate in a stripe opening: flux and density edge conditions

InAs grows in a long mask opening of width w, at a rate set by indium. The model assumes a flat surface, a steady state, no desorption, and constant diffusivity D and incorporation time s²/D, where s is the diffusion length. Indium is counted as volume of solid InAs. The position x across the opening is measured from its centre, F is the direct deposition per unit area and time, and J is the influx from the mask per unit time and unit length of each edge. n is the adatom density when the inward flux at each edge is set to J, and rate is its local growth rate. nw is the density when the edge density is mistakenly set to F s²/D + J s/D instead, and wrong is its local growth rate.
-/

open Real

namespace IndiumDiffusionAndGrowthRateIn

/-- At the edge x = w/2, the mistaken density profile nw exceeds F s²/D by J s/D. -/
theorem edge_density_excess_of_wrong_profile (w s J D F : ℝ) (hw : 0 < w) (hs : 0 < s) (hJ : 0 < J) (hD : 0 < D) (hF : 0 < F) :
    F * s ^ 2 / D + J * s / D * cosh (w / 2 / s) / cosh (w / (2 * s)) - F * s ^ 2 / D = J * s / D := by
  field_simp
  ring

/-- Dividing the mistaken density nw by the incorporation time s²/D gives the growth rate wrong. -/
theorem wrong_growth_rate_from_density (x w s J D F nw wrong : ℝ) (hw : 0 < w) (hs : 0 < s) (hJ : 0 < J) (hD : 0 < D)
    (hF : 0 < F) (enw : nw = F * s ^ 2 / D + J * s / D * cosh (x / s) / cosh (w / (2 * s)))
    (ewrong : wrong = F + J / s * cosh (x / s) / cosh (w / (2 * s))) :
    nw * D / s ^ 2 = wrong := by
  subst ewrong enw
  field_simp

/-- For the mistaken density profile nw, the inward diffusion flux at the edge x = w/2 is J tanh(w/(2s)). -/
theorem edge_flux_of_wrong_profile (w s J D F : ℝ) (hw : 0 < w) (hs : 0 < s) (hJ : 0 < J) (hD : 0 < D) (hF : 0 < F) :
    D * deriv (fun x ↦ F * s ^ 2 / D + J * s / D * cosh (x / s) / cosh (w / (2 * s))) (w / 2) = J * tanh (w / (2 * s)) := by
  have hder : HasDerivAt (fun x ↦ F * s ^ 2 / D + J * s / D * cosh (x / s) / cosh (w / (2 * s))) _ (w / 2) :=
    ((((hasDerivAt_id' _).div_const s).cosh.const_mul (J * s / D)).div_const (cosh (w / (2 * s)))).const_add (F * s ^ 2 / D)
  rw [hder.deriv]
  rw [Real.tanh_eq_sinh_div_cosh]
  field_simp

/-- For the density profile n, the inward diffusion flux at the edge x = w/2 equals the influx J from the mask. -/
theorem edge_flux_of_correct_profile_eq_influx (w s J D F : ℝ) (hw : 0 < w) (hs : 0 < s) (hJ : 0 < J) (hD : 0 < D) (hF : 0 < F) :
    D * deriv (fun x ↦ F * s ^ 2 / D + J * s / D * cosh (x / s) / sinh (w / (2 * s))) (w / 2) = J := by
  have hder : HasDerivAt (fun x ↦ F * s ^ 2 / D + J * s / D * cosh (x / s) / sinh (w / (2 * s))) _ (w / 2) :=
    ((((hasDerivAt_id' _).div_const s).cosh.const_mul (J * s / D)).div_const (sinh (w / (2 * s)))).const_add (F * s ^ 2 / D)
  rw [hder.deriv]
  field_simp

/-- Dividing the density n by the incorporation time s²/D gives the growth rate F + (J/s) cosh(x/s)/sinh(w/(2s)). -/
theorem correct_growth_rate_from_density (x w s J D F n rate : ℝ) (hw : 0 < w) (hs : 0 < s) (hJ : 0 < J) (hD : 0 < D) (hF : 0 < F)
    (en : n = F * s ^ 2 / D + J * s / D * cosh (x / s) / sinh (w / (2 * s)))
    (erate : rate = F + J / s * cosh (x / s) / sinh (w / (2 * s))) :
    n * D / s ^ 2 = rate := by
  subst erate en
  field_simp

end IndiumDiffusionAndGrowthRateIn
